import Mathlib

/-!
# Sharing the misclosure of a three-leg thermochemical cycle

A thermochemical cycle has three legs whose true enthalpies h₁, h₂, h₃ sum to zero by Hess's law. Their readings y₁, y₂, y₃ are independent and unbiased, with positive variances v1, v2, v3 (squared standard uncertainties). The misclosure d = y₁ + y₂ + y₃ has variance Sv = v1 + v2 + v3. For given coefficients a1, a2, a3, the enthalpy a1·h₁ + a2·h₂ + a3·h₃ is estimated by a1·y₁ + a2·y₂ + a3·y₃ − k·d, where k is the multiple of the misclosure subtracted. This estimate has variance Vk = (a1 − k)²·v1 + (a2 − k)²·v2 + (a3 − k)²·v3. Va is the variance of the uncorrected estimate (k = 0), and Pa = a1·v1 + a2·v2 + a3·v3. The theorems are algebra and calculus identities for these variance expressions, which are taken as given.
-/

open Real

namespace SharingTheMisclosureOfAThree

/-- The variance Vk of the estimate corrected by −k·d equals Va − Pa²/Sv, which does not depend on k, plus Sv times the square of k − Pa/Sv. -/
theorem estimate_variance_completed_square (v1 v2 v3 k a1 a2 a3 Pa Sv Va Vk : ℝ) (hv1 : 0 < v1) (hv2 : 0 < v2) (hv3 : 0 < v3)
    (ePa : Pa = a1 * v1 + a2 * v2 + a3 * v3) (eSv : Sv = v1 + v2 + v3)
    (eVa : Va = a1 ^ 2 * v1 + a2 ^ 2 * v2 + a3 ^ 2 * v3)
    (eVk : Vk = (a1 - k) ^ 2 * v1 + (a2 - k) ^ 2 * v2 + (a3 - k) ^ 2 * v3) :
    Vk = Va - Pa ^ 2 / Sv + Sv * (k - Pa / Sv) ^ 2 := by
  subst eVk eVa eSv ePa
  field_simp
  ring

/-- The derivative of the variance of the corrected estimate with respect to k is 2·Sv·(k − Pa/Sv). -/
theorem estimate_variance_derivative_in_k (v1 v2 v3 k a1 a2 a3 Pa Sv : ℝ) (hv1 : 0 < v1) (hv2 : 0 < v2) (hv3 : 0 < v3)
    (ePa : Pa = a1 * v1 + a2 * v2 + a3 * v3) (eSv : Sv = v1 + v2 + v3) :
    deriv (fun k ↦ (a1 - k) ^ 2 * v1 + (a2 - k) ^ 2 * v2 + (a3 - k) ^ 2 * v3) k = 2 * Sv * (k - Pa / Sv) := by
  subst eSv ePa
  have hder : HasDerivAt (fun k ↦ (a1 - k) ^ 2 * v1 + (a2 - k) ^ 2 * v2 + (a3 - k) ^ 2 * v3) _ k :=
    (((((hasDerivAt_id' _).const_sub a1).fun_pow 2).mul_const v1).fun_add ((((hasDerivAt_id' _).const_sub a2).fun_pow 2).mul_const v2)).fun_add ((((hasDerivAt_id' _).const_sub a3).fun_pow 2).mul_const v3)
  rw [hder.deriv]
  field_simp
  ring

/-- The variance (2/3)²·v1 + (v2 + v3)/9 of leg 1 after subtracting a third of the misclosure from its reading equals its least-squares variance v1·(1 − v1/Sv) plus Sv·(1/3 − v1/Sv)². -/
theorem equal_sharing_variance_eq_least_squares_plus_excess (v1 v2 v3 Sv : ℝ) (hv1 : 0 < v1) (hv2 : 0 < v2) (hv3 : 0 < v3) (eSv : Sv = v1 + v2 + v3) :
    (2 / 3) ^ 2 * v1 + (v2 + v3) / 9 = v1 * (1 - v1 / Sv) + Sv * (1 / 3 - v1 / Sv) ^ 2 := by
  subst eSv
  field_simp
  ring

end SharingTheMisclosureOfAThree
